import Mathlib

/-!
# Oxide barrier on a silicon-containing resist in an oxygen plasma

An oxygen plasma consumes a flat film of silicon-containing resist and leaves an oxide layer of thickness x. Under this oxide the polymer surface recedes at speed vb·exp(−x/el), where vb is the speed on a bare surface and el is the attenuation length of the oxide. Each unit volume of polymer consumed yields the oxide volume ps, and the plasma removes oxide at the constant speed sr, a thickness per time. The threshold ratio ps·vb/sr is written 1 + a, so a > 0 is its excess over one, and the steady oxide thickness is el·ln(1 + a). In the last two theorems the bare-surface speed of a settled barrier is suddenly multiplied by the factor gg; z is the time since this step, and ug is the value of exp(x/el) at time z.
-/

open Real

namespace OxideBarrierOnASiliconContaining

/-- The expression 1 + a − a·exp(−sr·t/el) for exp(x/el) during growth of the barrier equals 1 at time t = 0, which corresponds to zero oxide thickness. -/
theorem barrier_growth_solution_starts_from_bare_surface (a sr el : ℝ) (ha : 0 < a) (hsr : 0 < sr) (hel : 0 < el) :
    1 + a - a * exp ((-sr) * 0 / el) = 1 := by
  norm_num

/-- The bare-surface speed divided by the threshold ratio equals the oxide removal speed divided by the oxide volume formed per volume of polymer. -/
theorem steady_polymer_speed_eq_removal_speed_div_oxide_yield (a vb sr ps : ℝ) (ha : 0 < a) (hvb : 0 < vb) (hsr : 0 < sr)
    (eps : ps = (1 + a) * sr / vb) :
    vb / (1 + a) = sr / ps := by
  subst eps
  field_simp

/-- The derivative of ln(ln(1 + a)) with respect to a, multiplied by 1 + a, is 1/ln(1 + a). At fixed attenuation length, this is the derivative of the logarithm of the steady oxide thickness with respect to the logarithm of the threshold ratio. -/
theorem log_log_sensitivity_of_steady_thickness_to_threshold_ratio (a : ℝ) (ha : 0 < a) (hne : log (1 + a) ≠ 0) :
    (1 + a) * deriv (fun a ↦ log (log (1 + a))) a = 1 / log (1 + a) := by
  have hder : HasDerivAt (fun a ↦ log (log (1 + a))) _ a :=
    (((hasDerivAt_id' _).const_add 1).log (by positivity)).log hne
  rw [hder.deriv]
  field_simp

/-- After the bare-surface speed is multiplied by gg, the given expression for ug satisfies the linear rate equation d(ug)/dz = (ps·gg·vb − sr·ug)/el. -/
theorem oxide_response_to_polymer_speed_step_satisfies_rate_equation (a vb sr el z gg ps ug : ℝ) (ha : 0 < a) (hvb : 0 < vb) (hsr : 0 < sr) (hel : 0 < el)
    (hz : 0 < z) (hgg : 0 < gg) (eps : ps = (1 + a) * sr / vb)
    (eug : ug = gg * (1 + a) + (1 + a) * (1 - gg) * exp ((-sr) * z / el)) :
    deriv (fun z ↦ gg * (1 + a) + (1 + a) * (1 - gg) * exp ((-sr) * z / el)) z = (ps * gg * vb - sr * ug) / el := by
  subst eug eps
  have hder : HasDerivAt (fun z ↦ gg * (1 + a) + (1 + a) * (1 - gg) * exp ((-sr) * z / el)) _ z :=
    ((((hasDerivAt_id' _).const_mul (-sr)).div_const el).exp.const_mul ((1 + a) * (1 - gg))).const_add (gg * (1 + a))
  rw [hder.deriv]
  field_simp
  ring

/-- At time z after the step, the polymer recession speed gg·vb/ug equals the steady speed sr/ps divided by 1 − (1 − 1/gg)·exp(−sr·z/el). -/
theorem polymer_speed_after_step_in_bare_surface_speed (a vb sr el z gg ps ug : ℝ) (ha : 0 < a) (hvb : 0 < vb) (hsr : 0 < sr) (hel : 0 < el)
    (hz : 0 < z) (hgg : 0 < gg) (hne : ug ≠ 0)
    (hne1 : 1 - (1 - 1 / gg) * exp ((-sr) * z / el) ≠ 0) (eps : ps = (1 + a) * sr / vb)
    (eug : ug = gg * (1 + a) + (1 + a) * (1 - gg) * exp ((-sr) * z / el)) :
    gg * vb / ug = sr / ps / (1 - (1 - 1 / gg) * exp ((-sr) * z / el)) := by
  subst eug eps
  field_simp
  ring

end OxideBarrierOnASiliconContaining
